import Mathlib

/-!
# Radial flow function and Kuwabara factor for a fibre in a cell

Liquid of constant density and viscosity flows steadily, without inertia, across parallel fibres of radius a. Each fibre lies on the axis of a cylindrical cell. The liquid does not slip at the fibre; at the cell surface the vorticity is zero and the radial velocity is U cos θ, where U is the mean downstream velocity over the cell and θ is the angle from the downstream direction.

In the theorems, al is the fraction of the volume filled by fibres, and s is the distance from the fibre axis divided by a, so the fibre surface is s = 1. The stream function is U a S(s) sin θ / (2 Ku), with

S(s) = 2 s ln s − (1 − al) s + (1 − al/2)/s − al s³/2,

Ku = −(ln al)/2 − 3/4 + al − al²/4.
-/

open Real

namespace RadialFlowFunctionAndKuwabaraFactor

/-- The radial function S of the stream function is zero at the fibre surface, s = 1. -/
theorem radial_function_zero_at_fibre_surface (al : ℝ) (hal : 0 < al) :
    2 * 1 * log 1 - (1 - al) * 1 + (1 - al / 2) / 1 - al * 1 ^ 3 / 2 = 0 := by
  simp
  ring

/-- The derivative of the radial function S with respect to the scaled radius s is zero at the fibre surface, s = 1. -/
theorem deriv_radial_function_zero_at_fibre_surface (al : ℝ) (hal : 0 < al) :
    deriv (fun s ↦ 2 * s * log s - (1 - al) * s + (1 - al / 2) / s - al * s ^ 3 / 2) 1 = 0 := by
  have hder : HasDerivAt (fun s ↦ 2 * s * log s - (1 - al) * s + (1 - al / 2) / s - al * s ^ 3 / 2) _ 1 :=
    (((((hasDerivAt_id' _).const_mul 2).fun_mul ((hasDerivAt_id' _).log (by positivity))).fun_sub ((hasDerivAt_id' _).const_mul (1 - al))).fun_add ((hasDerivAt_const _ (1 - al / 2)).fun_div (hasDerivAt_id' _) (by positivity))).fun_sub ((((hasDerivAt_id' _).fun_pow 3).const_mul al).div_const 2)
  rw [hder.deriv]
  simp
  ring

/-- The derivative of the Kuwabara factor Ku with respect to the solid fraction al is −(1 − al)²/(2 al). -/
theorem deriv_kuwabara_factor_wrt_solid_fraction (al : ℝ) (hal : 0 < al) :
    deriv (fun al ↦ (-log al) / 2 - 3 / 4 + al - al ^ 2 / 4) al = (-(1 - al) ^ 2) / (2 * al) := by
  have hder : HasDerivAt (fun al ↦ (-log al) / 2 - 3 / 4 + al - al ^ 2 / 4) _ al :=
    (((((hasDerivAt_id' _).log (by positivity)).fun_neg.div_const 2).sub_const (3 / 4)).fun_add (hasDerivAt_id' _)).fun_sub (((hasDerivAt_id' _).fun_pow 2).div_const 4)
  rw [hder.deriv]
  field_simp
  ring

end RadialFlowFunctionAndKuwabaraFactor
